import Mathlib

/-!
# Start-up threshold of the common-gate Colpitts oscillator

A linearised common-gate Colpitts oscillator has transconductance gₘ, a coil L with loss conductance g0 (drain–ground), and capacitors C₁ (drain–source) and C₂ (source–ground) with series value C. Put k = C₂/C₁, K = 2+k+1/k, ω₀ = 1/√(LC), gam = gₘ/(ω₀(C₁+C₂)) and the quality factor q = 1/(g0·√(L/C)).

Free motions exp(st) have reduced frequency p = s/ω₀ and obey p³+(1+p/q)(p+gam) = 0; the identities below take p as a positive real variable. The decaying root p = −r satisfies gam = r+r³/(1−r/q). For q > 1, the start-up threshold is at r = 1/q.

With extra conductances g1 (drain–source) and g2 (source–ground), the threshold transconductance is, to first order in the conductances, K·g0+(1+k)·g1+(1+1/k)·g2−g1−g2, with minimum 2·g0+2√((g0+g2)(g0+g1)) over k. The bookkeeping parameter ep multiplies the terms that are small when g1 ≪ g0 ≪ g2.
-/

open Real

namespace StartUpThresholdOfTheCommon

/-- With gam = r + r³/(1 − r/q), the characteristic cubic equals (p + r) times the quadratic p² − (r − 1/q)p + 1 + r²/(1 − r/q). -/
theorem characteristic_cubic_factorisation (p r q : ℝ) (hp : 0 < p) (hr : 0 < r) (hq : 0 < q) (hne : 1 - r / q ≠ 0) :
    p ^ 3 + (1 + p / q) * (p + r + r ^ 3 / (1 - r / q)) = (p + r) * (p ^ 2 - (r - 1 / q) * p + 1 + r ^ 2 / (1 - r / q)) := by
  grind

/-- At the threshold value r = 1/q, the reduced gain q·gam equals q²/(q² − 1). -/
theorem reduced_gain_at_threshold (q : ℝ) (hq : 0 < q) (hne : 1 - 1 / q / q ≠ 0) (hne1 : q ^ 2 - 1 ≠ 0) :
    q * (1 / q + (1 / q) ^ 3 / (1 - 1 / q / q)) = q ^ 2 / (q ^ 2 - 1) := by
  field_simp
  ring

/-- At r = 1/q, the constant term of the quadratic factor equals q²/(q² − 1). For q > 1 this term is the squared threshold frequency in units of ω₀. -/
theorem squared_reduced_frequency_at_threshold (q : ℝ) (hq : 0 < q) (hne : 1 - 1 / q / q ≠ 0) (hne1 : q ^ 2 - 1 ≠ 0) :
    1 + (1 / q) ^ 2 / (1 - 1 / q / q) = q ^ 2 / (q ^ 2 - 1) := by
  field_simp
  ring

/-- The ratio of drain to source voltage, (1 + k)(p + gam)/p, minus one equals k + (1 + k)·gam/p. This is the drain–source voltage divided by the source voltage. -/
theorem drain_source_voltage_over_source_voltage (k gam p : ℝ) (hk : 0 < k) (hgam : 0 < gam) (hp : 0 < p) :
    (1 + k) * (p + gam) / p - 1 = k + (1 + k) * gam / p := by
  field_simp
  ring

/-- With Q_L = q√(1 − 1/q²), the coil's quality factor at the threshold frequency, 1 + 1/Q_L² equals the reduced threshold gain q²/(q² − 1). -/
theorem threshold_gain_from_coil_quality_factor (q : ℝ) (hq : 0 < q) (hne : (q * √(1 - 1 / q ^ 2)) ^ 2 ≠ 0) (hne1 : q ^ 2 - 1 ≠ 0) :
    1 + 1 / (q * √(1 - 1 / q ^ 2)) ^ 2 = q ^ 2 / (q ^ 2 - 1) := by
  grind

/-- The first-order threshold transconductance with the extra conductances is the sum of the constant 2·g0, a term k(g0 + g1) proportional to the capacitance ratio, and a term (g0 + g2)/k inversely proportional to it. -/
theorem first_order_threshold_by_capacitance_ratio (g0 g1 g2 k : ℝ) (hg0 : 0 < g0) (hg1 : 0 < g1) (hg2 : 0 < g2) (hk : 0 < k) :
    (2 + k + 1 / k) * g0 + (1 + k) * g1 + (1 + 1 / k) * g2 - g1 - g2 = 2 * g0 + k * (g0 + g1) + (g0 + g2) / k := by
  ring

/-- The square-root term of the least transconductance, written as 2√((ep·g0 + g2)(g0 + ep·g1)), has derivative 2√(g0·g2)·(g0/(2·g2) + g1/(2·g0)) with respect to ep at ep = 0. -/
theorem first_order_correction_to_minimum_transconductance (g0 g1 g2 : ℝ) (hg0 : 0 < g0) (hg1 : 0 < g1) (hg2 : 0 < g2) :
    deriv (fun ep ↦ 2 * √((ep * g0 + g2) * (g0 + ep * g1))) 0 = 2 * √(g0 * g2) * (g0 / (2 * g2) + g1 / (2 * g0)) := by
  have hder : HasDerivAt (fun ep ↦ 2 * √((ep * g0 + g2) * (g0 + ep * g1))) _ 0 :=
    (((((hasDerivAt_id' _).mul_const g0).add_const g2).fun_mul (((hasDerivAt_id' _).mul_const g1).const_add g0)).sqrt (by positivity)).const_mul 2
  rw [hder.deriv]
  grind

end StartUpThresholdOfTheCommon
